import Mathlib

/-!
# Displacement potential of a point-like Ge dot buried in Si

A Ge dot buried in Si is treated, together with its matrix, as one coherent, isotropic, linear elastic medium. Its Lamé constant is lam (λ), its shear modulus is mus (μ), and its bulk modulus is K = λ + 2μ/3. Both nul and nu denote the Poisson ratio ν = λ/[2(λ + μ)]. The dot has volume Vs (V) and misfit es (e), its stress-free linear strain relative to the matrix.

In an unbounded medium, a displacement ∇φ is in equilibrium if ∇²φ equals 3Ke/(λ + 2μ) inside the dot and zero outside. For a point-like dot the potential is φ = −A/r, with A = (1 + ν)eV/[4π(1 − ν)]. Here r is the distance from the dot in three dimensions.
-/

open Real

namespace DisplacementPotentialOfAPointLike

/-- For positive λ and μ, the factor 3K/(λ + 2μ) that multiplies the misfit in the equation for the displacement potential equals (1 + ν)/(1 − ν). -/
theorem misfit_source_factor_in_terms_of_poisson_ratio (lam mus nul : ℝ) (hlam : 0 < lam) (hmus : 0 < mus) (hne : 1 - nul ≠ 0)
    (enul : nul = lam / (2 * (lam + mus))) :
    3 * (lam + 2 * mus / 3) / (lam + 2 * mus) = (1 + nul) / (1 - nul) := by
  subst enul
  grind

/-- For positive λ and μ, the Poisson ratio ν = λ/[2(λ + μ)] equals (3K − 2μ)/(6K + 2μ), where K = λ + 2μ/3. -/
theorem poisson_ratio_from_bulk_and_shear_moduli (lam mus nul : ℝ) (hlam : 0 < lam) (hmus : 0 < mus)
    (enul : nul = lam / (2 * (lam + mus))) :
    (3 * (lam + 2 * mus / 3) - 2 * mus) / (6 * (lam + 2 * mus / 3) + 2 * mus) = nul := by
  subst enul
  field_simp
  ring

/-- For the potential φ = −A/r with A = (1 + ν)eV/[4π(1 − ν)], the displacement flux 4πr² dφ/dr through a sphere of radius r > 0 centred on the dot equals eV(1 + ν)/(1 − ν), independent of the radius. -/
theorem point_dot_displacement_flux_through_sphere (r es Vs nu : ℝ) (hr : 0 < r) (hes : 0 < es) (hVs : 0 < Vs) (hnu : 0 < nu)
    (hne : 4 * π * (1 - nu) ≠ 0) (hne1 : 1 - nu ≠ 0) :
    4 * π * r ^ 2 * deriv (fun r ↦ (-((1 + nu) * es * Vs / (4 * π * (1 - nu)))) / r) r = es * Vs * (1 + nu) / (1 - nu) := by
  have hder : HasDerivAt (fun r ↦ (-((1 + nu) * es * Vs / (4 * π * (1 - nu)))) / r) _ r :=
    (hasDerivAt_const _ (-((1 + nu) * es * Vs / (4 * π * (1 - nu))))).fun_div (hasDerivAt_id' _) (by positivity)
  rw [hder.deriv]
  field_simp
  ring

end DisplacementPotentialOfAPointLike
